import Mathlib

/-!
# The Schwinger model: algebraic steps for the boson mass, polarisation and screening

The Schwinger model, QED in 1+1 dimensions with one massless fermion and coupling g, describes a boson φ of mass M = g/√π (ħ=c=1, metric (+,−)).

In the correlator, k is the Euclidean momentum's magnitude, and the field strength is B = −∇²b, where b has propagator 1/(k⁴+M²k²). In the kinetic energy, x is φ's spatial derivative and y its conjugate momentum; the right- and left-mover densities are (x∓y)/(2√π). In the induced action, x is a prescribed electric field's real Fourier amplitude and k the squared two-momentum. A0, A1 and q0, q1 are real components of the gauge potential and two-momentum. In the screening profile, x is position, with static charges ±Q at ∓r/2. In the shift, x is φ and j·g a uniform background field, so the total electric field is Mx + j·g.
-/

open Real

namespace TheSchwingerModelAlgebraicStepsFor

/-- The field-strength correlator k⁴/(k⁴ + M²k²) equals the contact term 1 minus the single-pole term M²/(k² + M²) of mass M. -/
theorem field_strength_correlator_eq_contact_term_minus_pole (M k : ℝ) (hM : 0 < M) (hk : 0 < k) :
    k ^ 4 / (k ^ 4 + M ^ 2 * k ^ 2) = 1 - M ^ 2 / (k ^ 2 + M ^ 2) := by
  field_simp
  ring

/-- π times the sum of the squared right- and left-mover densities equals the energy density (x² + y²)/2 of a free massless boson. -/
theorem chiral_density_energy_eq_free_boson_energy (x y : ℝ) :
    π * (((x - y) / (2 * √π)) ^ 2 + ((x + y) / (2 * √π)) ^ 2) = (x ^ 2 + y ^ 2) / 2 := by
  field_simp
  rw [Real.sq_sqrt (by positivity)]
  ring

/-- For a mode with squared two-momentum k > 0 in the electric field x, substituting the response φ = Mx/k into the action kφ²/2 − Mφx gives −M²x²/(2k). -/
theorem induced_action_of_linear_response (x M k : ℝ) (hM : 0 < M) (hk : 0 < k) :
    k * (M * x / k) ^ 2 / 2 - M * (M * x / k) * x = (-M ^ 2) * x ^ 2 / (2 * k) := by
  field_simp
  ring

/-- With Minkowski products, q²A² − (q·A)² equals −(q0·A1 − q1·A0)², which is minus the squared electric field amplitude of the mode. -/
theorem transverse_form_eq_neg_electric_field_sq (A0 A1 q0 q1 : ℝ) :
    (q0 ^ 2 - q1 ^ 2) * (A0 ^ 2 - A1 ^ 2) - (q0 * A0 - q1 * A1) ^ 2 = -(q0 * A1 - q1 * A0) ^ 2 := by
  ring

/-- In units of −Q/M, the static boson profile is 1 − exp(−Mr/2)·cosh(Mx) between the charges and sinh(Mr/2)·exp(−Mx) to their right. These two expressions have the same derivative with respect to x at the charge at x = r/2. -/
theorem screening_profile_slopes_match_at_charge (M r : ℝ) (hM : 0 < M) (hr : 0 < r) :
    deriv (fun x ↦ 1 - exp ((-M) * r / 2) * cosh (M * x)) (r / 2) = deriv (fun x ↦ sinh (M * r / 2) * exp ((-M) * x)) (r / 2) := by
  have hder1 : HasDerivAt (fun x ↦ 1 - exp ((-M) * r / 2) * cosh (M * x)) _ (r / 2) :=
    (((hasDerivAt_id' _).const_mul M).cosh.const_mul (exp ((-M) * r / 2))).const_sub 1
  have hder2 : HasDerivAt (fun x ↦ sinh (M * r / 2) * exp ((-M) * x)) _ (r / 2) :=
    ((hasDerivAt_id' _).const_mul (-M)).exp.const_mul (sinh (M * r / 2))
  rw [hder1.deriv, hder2.deriv]
  ring

/-- For any real j > 0, shifting the boson field from x to x − j√π cancels the uniform background j·g in the total electric field, leaving gx/√π. -/
theorem boson_shift_removes_uniform_background_field (x g j : ℝ) (hg : 0 < g) (hj : 0 < j) :
    g / √π * (x - j * √π) + j * g = g * x / √π := by
  field_simp
  ring

end TheSchwingerModelAlgebraicStepsFor
